import Mathlib

/-!
# Defect clustering and the yield of a three-layer image sensor

Fatal defect counts on a die are Poisson, with means scaled by a gamma-distributed factor of mean 1 and variance 1/a; a is the clustering parameter. For u mean defects per die, the yield (defect-free fraction) is y = (1 + x)^(−a), where x = u/a. Three layers with means u1, u2, u3 and the same a have stack yield (1 + (u1 + u2 + u3)/a)^(−a) if they share one factor, and the product of their yields if the factors are independent. Below, log is the natural logarithm.

Estimated from N independent dies, u and y have sampling errors δu and δy with variances u(1 + x)/N and y(1 − y)/N and covariance −uy/N. To first order, the error of the inferred a is −(δy/y + δu/(1 + x))/h, with h = log(1 + x) − x/(1 + x).
-/

open Real

namespace DefectClusteringAndTheYieldOf

/-- The product of the three layer terms 1 + ui/a exceeds 1 + (u1 + u2 + u3)/a by (u1·u2 + u1·u3 + u2·u3)/a² + u1·u2·u3/a³. These are the bases that, raised to the power −a, give the independent and the shared stack yield respectively. -/
theorem independent_minus_shared_yield_base (a u1 u2 u3 : ℝ) (ha : 0 < a) (hu1 : 0 < u1) (hu2 : 0 < u2) (hu3 : 0 < u3) :
    (1 + u1 / a) * (1 + u2 / a) * (1 + u3 / a) - (1 + (u1 + u2 + u3) / a) = (u1 * u2 + u1 * u3 + u2 * u3) / a ^ 2 + u1 * u2 * u3 / a ^ 3 := by
  ring

/-- At fixed clustering parameter a, the derivative of the log yield −a·log(1 + u/a) with respect to the mean defect count u is −1/(1 + u/a). -/
theorem deriv_log_yield_wrt_mean_defects (a u : ℝ) (ha : 0 < a) (hu : 0 < u) :
    deriv (fun u ↦ (-a) * log (1 + u / a)) u = (-1) / (1 + u / a) := by
  have hder : HasDerivAt (fun u ↦ (-a) * log (1 + u / a)) _ u :=
    ((((hasDerivAt_id' _).div_const a).const_add 1).log (by positivity)).const_mul (-a)
  rw [hder.deriv]
  field_simp

/-- At fixed mean defect count u, the derivative of the log yield with respect to the clustering parameter a is −h, where h = log(1 + u/a) − (u/a)/(1 + u/a). -/
theorem deriv_log_yield_wrt_clustering_parameter (a u : ℝ) (ha : 0 < a) (hu : 0 < u) :
    deriv (fun a ↦ (-a) * log (1 + u / a)) a = -(log (1 + u / a) - u / a / (1 + u / a)) := by
  have hder : HasDerivAt (fun a ↦ (-a) * log (1 + u / a)) _ a :=
    (hasDerivAt_id' _).fun_neg.fun_mul ((((hasDerivAt_const _ u).fun_div (hasDerivAt_id' _) (by positivity)).const_add 1).log (by positivity))
  rw [hder.deriv]
  field_simp
  ring

/-- The yield variance term, the defect count variance term and twice the covariance term, which make up N times the variance of δy/y + δu/(1 + x), sum to 1/y − 1 − u/(1 + x). -/
theorem sampling_variance_and_covariance_terms_sum (u x y : ℝ) (hu : 0 < u) (hx : 0 < x) (hy : 0 < y) :
    y * (1 - y) / y ^ 2 + u * (1 + x) / (1 + x) ^ 2 + 2 * ((-u) * y) / (y * (1 + x)) = 1 / y - 1 - u / (1 + x) := by
  field_simp
  ring

end DefectClusteringAndTheYieldOf
